import Mathlib

/-!
# Composition of a Sn–Bi deposit with bismuth at its limiting current

Bismuth (Bi³⁺ + 3e⁻ → Bi) and tin (Sn²⁺ + 2e⁻ → Sn) are codeposited on a flat cathode at steady, uniform current; cathodic currents count as positive. Both ions cross an unstirred film by diffusion alone. Bismuth deposits at its limiting current, and tin takes the rest of the metal current. By Faraday's law, each metal's deposition flux is proportional to its partial current density divided by its electron number.

Here z is the distance from the cathode, dd the film thickness, Ds an ion's constant diffusion coefficient, and cb and cs its bulk and surface concentrations. jL is the limiting current density of bismuth and jB the partial current density of tin, so jL + jB is the metal current density. qq is bismuth's share jL/(jL + jB) of the metal current, and xx is a target mole fraction of bismuth in the deposit.
-/

open Real

namespace CompositionOfASnBiDeposit

/-- For the linear concentration profile cs + (cb − cs)·z/dd, the Fick flux toward the cathode, Ds times the derivative of the concentration with respect to z, equals Ds·(cb − cs)/dd. -/
theorem diffusion_flux_of_linear_profile (z dd Ds cb cs : ℝ) (hz : 0 < z) (hdd : 0 < dd) (hDs : 0 < Ds) (hcb : 0 < cb)
    (hcs : 0 < cs) :
    Ds * deriv (fun z ↦ cs + (cb - cs) * z / dd) z = Ds * (cb - cs) / dd := by
  have hder : HasDerivAt (fun z ↦ cs + (cb - cs) * z / dd) _ z :=
    (((hasDerivAt_id' _).const_mul (cb - cs)).div_const dd).const_add cs
  rw [hder.deriv]
  ring

/-- The bismuth mole fraction of the deposit, (jL/3)/(jL/3 + jB/2), equals 2·jL/(3·(jL + jB) − jL). -/
theorem bismuth_mole_fraction_from_partial_currents (jL jB : ℝ) (hjL : 0 < jL) (hjB : 0 < jB) (hne : 3 * (jL + jB) - jL ≠ 0) :
    jL / 3 / (jL / 3 + jB / 2) = 2 * jL / (3 * (jL + jB) - jL) := by
  field_simp
  ring

/-- When bismuth carries the share qq of the metal current and tin the share 1 − qq, the bismuth mole fraction (qq/3)/(qq/3 + (1 − qq)/2) equals 2·qq/(3 − qq). -/
theorem bismuth_mole_fraction_from_current_share (qq : ℝ) (hqq : 0 < qq) (hne : qq / 3 + (1 - qq) / 2 ≠ 0) (hne1 : 3 - qq ≠ 0) :
    qq / 3 / (qq / 3 + (1 - qq) / 2) = 2 * qq / (3 - qq) := by
  grind

/-- Inserting the current share qq = 3·xx/(2 + xx) into the bismuth mole fraction 2·qq/(3 − qq) gives the target mole fraction xx. -/
theorem current_share_giving_target_mole_fraction (xx : ℝ) (hxx : 0 < xx) (hne : 3 - 3 * xx / (2 + xx) ≠ 0) :
    2 * (3 * xx / (2 + xx)) / (3 - 3 * xx / (2 + xx)) = xx := by
  field_simp
  ring

/-- The derivative of the bismuth mole fraction 2·qq/(3 − qq) with respect to the current share qq is 6/(3 − qq)². -/
theorem derivative_of_mole_fraction_with_respect_to_current_share (qq : ℝ) (hqq : 0 < qq) (hne : 3 - qq ≠ 0) (hne1 : (3 - qq) ^ 2 ≠ 0) :
    deriv (fun qq ↦ 2 * qq / (3 - qq)) qq = 6 / (3 - qq) ^ 2 := by
  have hder : HasDerivAt (fun qq ↦ 2 * qq / (3 - qq)) _ qq :=
    ((hasDerivAt_id' _).const_mul 2).fun_div ((hasDerivAt_id' _).const_sub 3) hne
  rw [hder.deriv]
  ring

end CompositionOfASnBiDeposit
